import Mathlib

/-!
# Discharge of a floating transistor body through its source junction

The uncontacted body of an n-channel silicon-on-insulator transistor has uniform potential V relative to the source, continuous charge and constant capacitance C. Terminal potentials and temperature are fixed. Charge leaves only through the source junction, with current I(V) = I₀[exp(V/(m·vₜ)) − 1], where I₀ is the saturation current, m the ideality factor and vₜ the thermal voltage.

With V(0) = V₀ > 0, the equation C·dV/dt = −I(V) gives the discharge law V/(m·vₜ) = −ln[1 − (1 − exp(−U))·exp(−t/τ)], where τ = C·m·vₜ/I₀. For t ≪ τ this is approximated by the logarithmic law V_log = V₀ − m·vₜ·ln(1 + t/z). Both expressions are taken as given here.

In the theorems, U = V₀/(m·vₜ) is the dimensionless starting voltage, tt is the time t, z = C·m·vₜ/I(V₀) is the time scale set by the initial current, and log is the natural logarithm.
-/

open Real

namespace DischargeOfAFloatingTransistorBody

/-- At time zero, the discharge law for V/(m·vₜ) equals the dimensionless starting voltage U, for any U > 0. -/
theorem discharge_law_at_time_zero_eq_starting_voltage (U : ℝ) (hU : 0 < U) :
    -log (1 - (1 - exp (-U)) * exp (-0)) = U := by
  norm_num

/-- For positive time tt and time scale z, tt times the time derivative of ln(1 + tt/z), the voltage drop of the logarithmic law in units of m·vₜ, equals tt/(tt + z). -/
theorem time_mul_deriv_of_logarithmic_voltage_drop (z tt : ℝ) (hz : 0 < z) (htt : 0 < tt) :
    tt * deriv (fun tt ↦ log (1 + tt / z)) tt = tt / (tt + z) := by
  have hder : HasDerivAt (fun tt ↦ log (1 + tt / z)) _ tt :=
    (((hasDerivAt_id' _).div_const z).const_add 1).log (by positivity)
  rw [hder.deriv]
  field_simp
  ring

end DischargeOfAFloatingTransistorBody
